import Mathlib

/-!
# Space-charge-limited ion current through a grid hole

Two grids, a screen and an accelerator, extract positive ions from a plasma through a round screen hole. The ions start at rest and cross the gap without collisions. The current limit is modelled by the planar Child law, applied to the flat opening area π D²/4 and an effective gap length √(L² + D²/4). This length is the radius of a spherical plasma edge attached to the upstream rim of the hole and centred on the axis in the upstream face of the accelerator.

D is the hole diameter, and L is the spacing between the facing grid surfaces plus the screen thickness. U is the total voltage between the grids, counted positive, q the ion charge, ms the ion mass and ep the vacuum permittivity. The factor lam rescales lengths.
-/

open Real

namespace SpaceChargeLimitedIonCurrentThrough

/-- The opening area times the Child current density for the effective gap length equals an expression in which the grid geometry enters only through the ratio L/D. -/
theorem hole_current_limit_in_terms_of_length_to_diameter_ratio (U L D ep q ms : ℝ) (hU : 0 < U) (hL : 0 < L) (hD : 0 < D) (hep : 0 < ep) (hq : 0 < q)
    (hms : 0 < ms) :
    π * D ^ 2 / 4 * (4 * ep / 9) * √(2 * q / ms) * (√U) ^ 3 / (L ^ 2 + D ^ 2 / 4) = 4 * π * ep / 9 * √(2 * q / ms) * (√U) ^ 3 / (1 + 4 * (L / D) ^ 2) := by
  field_simp
  ring

/-- The squared ratio of hole diameter to effective gap length stays the same when D and L are both multiplied by the same positive factor lam. -/
theorem diameter_to_gap_ratio_sq_invariant_under_scaling (L D lam : ℝ) (hL : 0 < L) (hD : 0 < D) (hlam : 0 < lam) :
    (lam * D) ^ 2 / ((lam * L) ^ 2 + (lam * D) ^ 2 / 4) = D ^ 2 / (L ^ 2 + D ^ 2 / 4) := by
  field_simp

end SpaceChargeLimitedIonCurrentThrough
